import Mathlib

/-!
# Strain energy and satellite decay in a coherent AlGaAs/GaAs superlattice

A coherent AlGaAs/GaAs superlattice, modulated along z ∥ [001], intermixes by diffusion. Its Al fraction deviates from the mean by u, small enough for linear diffusion.

The layers carry an in-plane biaxial strain e and are free of stress along z, where the strain is −2·C12·e/C11. C11 and C12 are the cubic elastic constants.

One harmonic of u has wavenumber k, amplitude A at time zero and amplitude A·exp(−Gam·t) at time t. Its decay rate is Gam = M·k²·(fpp + 2·ws + 2·kap·k²), with M the constant mobility and fpp the second derivative of the free-energy density with respect to Al fraction, taken at the mean composition. Per volume, coherency strain costs ws·u² and the composition gradient costs kap·(∂u/∂z)². The diffraction satellite's intensity is proportional to the squared amplitude.
-/

open Real

namespace StrainEnergyAndSatelliteDecayIn

/-- With the strain along z equal to −2·C12·e/C11, the elastic energy density of a cubic layer under biaxial strain e is (C11 + C12 − 2·C12²/C11)·e². -/
theorem biaxial_strain_energy_density (e C11 C12 : ℝ) (he : 0 < e) (hC11 : 0 < C11) (hC12 : 0 < C12) :
    C11 * (2 * e ^ 2 + ((-2) * C12 * e / C11) ^ 2) / 2 + C12 * (e ^ 2 + 2 * e * ((-2) * C12 * e / C11)) = (C11 + C12 - 2 * C12 ^ 2 / C11) * e ^ 2 := by
  field_simp
  ring

/-- For a composition harmonic whose amplitude decays exponentially at the rate Gam, the logarithm of the squared amplitude has the time derivative −2·Gam. -/
theorem deriv_log_squared_amplitude_eq_neg_two_decay_rate (A k fpp ws kap M t Gam : ℝ) (hA : 0 < A) (hk : 0 < k) (hfpp : 0 < fpp) (hws : 0 < ws)
    (hkap : 0 < kap) (hM : 0 < M) (ht : 0 < t)
    (eGam : Gam = M * k ^ 2 * (fpp + 2 * ws + 2 * kap * k ^ 2)) :
    deriv (fun t ↦ log ((A * exp ((-(M * k ^ 2 * (fpp + 2 * ws + 2 * kap * k ^ 2))) * t)) ^ 2)) t = (-2) * Gam := by
  subst eGam
  have hder : HasDerivAt (fun t ↦ log ((A * exp ((-(M * k ^ 2 * (fpp + 2 * ws + 2 * kap * k ^ 2))) * t)) ^ 2)) _ t :=
    ((((hasDerivAt_id' _).const_mul (-(M * k ^ 2 * (fpp + 2 * ws + 2 * kap * k ^ 2)))).exp.const_mul A).fun_pow 2).log (by positivity)
  rw [hder.deriv]
  field_simp
  ring

end StrainEnergyAndSatelliteDecayIn
